import Mathlib

/-!
# Reflection from a uniaxial crystal with its axis along the normal

A plane wave arrives at angle θ from an isotropic ambient onto a flat, transparent, nonmagnetic uniaxial half-space whose optic axis is the surface normal. The relative permittivities are positive: eas for the ambient, eos (ordinary) across the axis and ees (extraordinary) along it.

With K = √eas · sin θ, the normal wavenumbers, in units of the vacuum wavenumber, are qa = √(eas − K²) in the ambient, qo = √(eos − K²) for s light and qe = √(eos·(1 − K²/ees)) for p light in the crystal. Continuity of the tangential fields gives the reflection coefficients rs = (qa − qo)/(qa + qo), a ratio of electric fields, and rp = (eos·qa − eas·qe)/(eos·qa + eas·qe), a ratio of magnetic fields. For eos, ees > eas, rp vanishes at the Brewster angle θB, with tan²θB = ees·(eos − eas)/(eas·(ees − eas)). These formulas are taken as given. Each 0 ^ 2 below is K² at normal incidence.
-/

open Real

namespace ReflectionFromAUniaxialCrystalWith

/-- At normal incidence (K = 0), the p reflection coefficient of the uniaxial half-space is the negative of the s coefficient, for any positive extraordinary permittivity. -/
theorem rp_eq_neg_rs_at_normal_incidence (eos ees eas : ℝ) (heos : 0 < eos) (hees : 0 < ees) (heas : 0 < eas)
    (hne : eos * √(eas - 0 ^ 2) + eas * √(eos * (1 - 0 ^ 2 / ees)) ≠ 0)
    (hne1 : √(eas - 0 ^ 2) + √(eos - 0 ^ 2) ≠ 0) :
    (eos * √(eas - 0 ^ 2) - eas * √(eos * (1 - 0 ^ 2 / ees))) / (eos * √(eas - 0 ^ 2) + eas * √(eos * (1 - 0 ^ 2 / ees))) = -((√(eas - 0 ^ 2) - √(eos - 0 ^ 2)) / (√(eas - 0 ^ 2) + √(eos - 0 ^ 2))) := by
  grind

/-- For ees ≠ eas, the expression ees·(eos − eas)/(eas·(ees − eas)) for tan²θB equals the isotropic value eos/eas minus the anisotropy term (ees − eos)/(ees − eas). -/
theorem brewster_tan_sq_expression_eq_isotropic_term_sub_anisotropy_term (eos ees eas : ℝ) (heos : 0 < eos) (hees : 0 < ees) (heas : 0 < eas)
    (hne : eas * (ees - eas) ≠ 0) (hne1 : ees - eas ≠ 0) :
    ees * (eos - eas) / (eas * (ees - eas)) = eos / eas - (ees - eos) / (ees - eas) := by
  field_simp
  ring

end ReflectionFromAUniaxialCrystalWith
